import Mathlib

/-!
# Phases and fringe damping for a film with a rough surface

Light from a gas of index 1 falls at normal incidence on a film of real index n. The film has a flat buried interface and a rough surface with small slopes. One beam is reflected at the surface; another is reflected once at the buried interface and leaves at the surface height at which it entered. Here q is 2π divided by the vacuum wavelength, d the mean film thickness, x the local surface height relative to the mean, and Z the height of a reference plane in the gas above the buried interface. A path ℓ in a medium of index m adds the phase qmℓ. For Gaussian heights with rms roughness s, the premises give the fringe term a damping factor exp(−2q²s²[1 + (n − 1)²]) in specular light and exp(−2q²s²n²) in all reflected light.
-/

open Real

namespace PhasesAndFringeDampingForA

/-- The path phase of the buried beam, from two gas crossings and two film crossings, equals its value at the mean surface height plus 2q(n − 1)x. -/
theorem buried_beam_phase_eq_mean_phase_add_height_term (q n d Z x : ℝ) (hq : 0 < q) (hn : 0 < n) (hd : 0 < d) (hZ : 0 < Z) :
    2 * q * (Z - d - x) + 2 * q * n * (d + x) = 2 * q * (Z - d) + 2 * q * n * d + 2 * q * (n - 1) * x := by
  ring

/-- The product of the normal-incidence Fresnel field coefficients for entering and leaving the film equals one minus the square of the reflection coefficient at the film surface. -/
theorem transmission_product_eq_one_sub_reflection_sq (n : ℝ) (hn : 0 < n) :
    2 / (1 + n) * (2 * n / (1 + n)) = 1 - ((1 - n) / (1 + n)) ^ 2 := by
  field_simp
  ring

/-- The coefficient n² in the damping exponent for all reflected light minus the coefficient 1 + (n − 1)² for specular light equals 2(n − 1). -/
theorem total_sub_specular_fringe_damping_coefficient (n : ℝ) (hn : 0 < n) :
    n ^ 2 - 1 - (n - 1) ^ 2 = 2 * (n - 1) := by
  ring

end PhasesAndFringeDampingForA
